import Mathlib

/-!
# Draft angles in hinged demoulding: initial motion and wall geometry

A rigid imprint template is lifted out of rigid resist by turning it through the angle t about a hinge lying in the flat resist top. In a section perpendicular to the hinge, x is a point's initial horizontal distance from the hinge and z its initial depth below the resist top (positive downward). After turning, the point is at (x cos t + z sin t, z cos t − x sin t).

The template's protrusion reaches the depth hh and has straight walls. Draft angles are measured from the vertical, positive when the protrusion narrows with depth. The near wall, facing the hinge, has draft b and unit normal (−cos b, sin b) pointing into the resist. The far wall has draft a and lies at x = Lf + (hh − z) tan a, where Lf is the horizontal distance from the hinge to this wall's foot (deepest point).
-/

open Real

namespace DraftAnglesInHingedDemouldingInitial

/-- At the start of opening, a point of the protrusion moves horizontally away from the hinge at a rate, per unit opening angle, equal to its depth z. -/
theorem initial_horizontal_rate_eq_depth (x z : ℝ) (hx : 0 < x) (hz : 0 < z) :
    deriv (fun t ↦ x * cos t + z * sin t) 0 = z := by
  have hder : HasDerivAt (fun t ↦ x * cos t + z * sin t) _ 0 :=
    ((hasDerivAt_id' _).cos.const_mul x).fun_add ((hasDerivAt_id' _).sin.const_mul z)
  rw [hder.deriv]
  norm_num

/-- At the start of opening, the depth of a point of the protrusion changes at the rate −x per unit opening angle: the point rises at a rate equal to its horizontal distance from the hinge. -/
theorem initial_depth_rate_eq_neg_horizontal_distance (x z : ℝ) (hx : 0 < x) (hz : 0 < z) :
    deriv (fun t ↦ z * cos t - x * sin t) 0 = -x := by
  have hder : HasDerivAt (fun t ↦ z * cos t - x * sin t) _ 0 :=
    ((hasDerivAt_id' _).cos.const_mul z).fun_sub ((hasDerivAt_id' _).sin.const_mul x)
  rw [hder.deriv]
  norm_num

/-- At the start of opening, a point of the protrusion is displaced along the near wall's normal (−cos b, sin b) at the rate −z cos b − x sin b per unit opening angle. -/
theorem initial_rate_along_near_wall_normal (x z b : ℝ) (hx : 0 < x) (hz : 0 < z) (hb : 0 < b) :
    deriv (fun t ↦ (-(x * cos t + z * sin t)) * cos b + (z * cos t - x * sin t) * sin b) 0 = (-z) * cos b - x * sin b := by
  have hder : HasDerivAt (fun t ↦ (-(x * cos t + z * sin t)) * cos b + (z * cos t - x * sin t) * sin b) _ 0 :=
    ((((hasDerivAt_id' _).cos.const_mul x).fun_add ((hasDerivAt_id' _).sin.const_mul z)).fun_neg.mul_const (cos b)).fun_add ((((hasDerivAt_id' _).cos.const_mul z).fun_sub ((hasDerivAt_id' _).sin.const_mul x)).mul_const (sin b))
  rw [hder.deriv]
  simp
  ring

/-- Along the far wall X(z) = Lf + (hh − z) tan a, the squared distance from the hinge, X(z)² + z², has the derivative 2 (z − X(z) tan a) with respect to the depth z. -/
theorem depth_derivative_of_squared_hinge_distance_on_far_wall (z Lf hh a : ℝ) (hz : 0 < z) (hLf : 0 < Lf) (hhh : 0 < hh) (ha : 0 < a) :
    deriv (fun z ↦ (Lf + (hh - z) * tan a) ^ 2 + z ^ 2) z = 2 * (z - (Lf + (hh - z) * tan a) * tan a) := by
  have hder : HasDerivAt (fun z ↦ (Lf + (hh - z) * tan a) ^ 2 + z ^ 2) _ z :=
    (((((hasDerivAt_id' _).const_sub hh).mul_const (tan a)).const_add Lf).fun_pow 2).fun_add ((hasDerivAt_id' _).fun_pow 2)
  rw [hder.deriv]
  ring

end DraftAnglesInHingedDemouldingInitial
